import Mathlib

/-!
# Logical masking of a transient in a three-gate NAND tree

For logic values 0 and 1, NAND(u, s) = 1 − us. A two-level tree of three NAND gates with inputs x, a, b, d has output y = 1 − (1 − xa)(1 − bd). A transient fully inverts x for long enough that every gate responds, while a, b, d stay steady. It passes if the output is inverted. D is the output difference y(x = 1) − y(x = 0).

The inputs a, b, d are independent of each other and of the transient, and each equals 1 with probability q, where 0 < q < 1. The transient passes for (a, b, d) = (1, 0, 0), with probability q(1 − q)², and for (1, 0, 1) and (1, 1, 0), each with probability q²(1 − q). The theorems are algebraic identities in real variables.
-/

open Real

namespace LogicalMaskingOfATransientIn

/-- The output of the tree at x = 1 minus its output at x = 0 equals a(1 − bd). -/
theorem nand_tree_output_difference (a b d D : ℝ) (eD : D = 1 - (1 - 1 * a) * (1 - b * d) - (1 - (1 - 0 * a) * (1 - b * d))) :
    D = a * (1 - b * d) := by
  subst eD
  ring

/-- The probabilities of the three passing states, q(1 − q)² and twice q²(1 − q), add up to the product q(1 − q²). -/
theorem passing_state_probabilities_sum_to_product (q : ℝ) (hq : 0 < q) :
    q * (1 - q) ^ 2 + 2 * q ^ 2 * (1 - q) = q * (1 - q ^ 2) := by
  ring

end LogicalMaskingOfATransientIn
